import Mathlib

/-!
# Purging a gas line: exponential laws for evacuation and continuous flushing

A line of fixed volume V holds a perfectly mixed ideal gas at constant temperature, containing an impurity. There are no leaks, reactions, backflow or gas exchange with the walls.

In evacuation, a pump draws a constant volume S per unit time, so the pressure p obeys dp/dt = −p/τ with τ = V/S. In the first theorem, x is the time t, y is the time constant τ, and pa is the starting pressure.

In a continuous flush at constant pressure, the line holds a constant amount N of gas, and the impurity mole fraction c obeys N dc/dN_f = c_p − c. Here N_f is the amount of purge gas passed through and c_p is its impurity fraction. In the second theorem, x is N_f, y is N, ca is the initial impurity fraction, and cq is c_p.
-/

open Real

namespace PurgingAGasLineExponentialLaws

/-- For positive time x, time constant y and starting pressure pa, the time derivative of the pressure pa·exp(−x/y) equals minus that pressure divided by y. -/
theorem exponential_pressure_satisfies_evacuation_equation (x y pa : ℝ) (hx : 0 < x) (hy : 0 < y) (hpa : 0 < pa) :
    deriv (fun x ↦ pa * exp ((-x) / y)) x = (-pa) * exp ((-x) / y) / y := by
  have hder : HasDerivAt (fun x ↦ pa * exp ((-x) / y)) _ x :=
    ((hasDerivAt_id' _).fun_neg.div_const y).exp.const_mul pa
  rw [hder.deriv]
  ring

/-- For positive x, y, ca and cq, the impurity fraction c = cq + (ca − cq)·exp(−x/y) satisfies the flush balance y·dc/dx = cq − c, where x is the amount of purge gas passed through and y is the amount of gas in the line. -/
theorem exponential_impurity_fraction_satisfies_flush_balance (x y ca cq : ℝ) (hx : 0 < x) (hy : 0 < y) (hca : 0 < ca) (hcq : 0 < cq) :
    y * deriv (fun x ↦ cq + (ca - cq) * exp ((-x) / y)) x = cq - (cq + (ca - cq) * exp ((-x) / y)) := by
  have hder : HasDerivAt (fun x ↦ cq + (ca - cq) * exp ((-x) / y)) _ x :=
    (((hasDerivAt_id' _).fun_neg.div_const y).exp.const_mul (ca - cq)).const_add cq
  rw [hder.deriv]
  field_simp
  ring

end PurgingAGasLineExponentialLaws
